import Mathlib

/-!
# Reflection corrections and energy shell of a chaotic quantum dot

A two-dimensional, phase-coherent chaotic quantum dot with time-reversal symmetry and no spin–orbit coupling is connected to two leads with n1 and n2 open orbital channels. In the semiclassical limit, the reflection into lead 1 per spin direction has two quantum corrections: n1 / (n1 + n2) from coherent backscattering and −n1² / (n1 + n2)² from pairs of trajectories that run around a loop in opposite senses. Both are given here divided by their common suppression factor, which depends on the Ehrenfest time.

For a dot with a flat bottom and a parabolic band, m is the effective mass and en the kinetic energy. The momenta with kinetic energy up to en fill a disc of area π · 2 · m · en. The derivative of this area with respect to en is the volume of the energy shell per unit area of the dot.
-/

open Real

namespace ReflectionCorrectionsAndEnergyShellOf

/-- The coherent-backscattering and loop corrections to the reflection, each divided by the common suppression factor, add up to n1 n2 / (n1 + n2)². -/
theorem backscattering_add_loop_reflection (n1 n2 : ℝ) (hn1 : 0 < n1) (hn2 : 0 < n2) :
    n1 / (n1 + n2) - n1 ^ 2 / (n1 + n2) ^ 2 = n1 * n2 / (n1 + n2) ^ 2 := by
  field_simp
  ring

/-- The derivative of the momentum-disc area with respect to the kinetic energy is 2πm. -/
theorem deriv_momentum_disc_area (m en : ℝ) (hm : 0 < m) (hen : 0 < en) :
    deriv (fun en ↦ π * 2 * m * en) en = 2 * π * m := by
  have hder : HasDerivAt (fun en ↦ π * 2 * m * en) _ en :=
    (hasDerivAt_id' _).const_mul (π * 2 * m)
  rw [hder.deriv]
  ring

end ReflectionCorrectionsAndEnergyShellOf
